import Mathlib

/-!
# Short-range exchange energy of the homogeneous electron gas: algebra and calculus steps

A spin-unpolarised homogeneous electron gas (plane-wave determinant, thermodynamic limit, Hartree atomic units) has Fermi wave number k and interaction erfc(m·r)/r, where r is distance and m an inverse length. The following is taken as given. The interaction superposes Gaussians exp(−t²r²); its Fourier transform at wave number q is the integral of 2π·exp(−q²/(4t²))/t³ over t > m. Two Fermi spheres with centres q apart share the volume fraction w(x) = 1−3x/2+x³/2, where x = q/(2k) ≤ 1; s = x−1 parametrises this polynomial continued beyond x = 1. The short-range exchange energy per electron is the Coulomb value −3k/(4π) times F(a) = (8/3)∫₀¹[1−exp(−x²/(4a²))]w(x)dx, with a = m/(2k). For large a, F is a series in 1/a², indexed by j, starting with 1/(36a²). For small a, F ≈ 1−8√π·a/3+8a²−32a⁴/3.
-/

open Real

namespace ShortRangeExchangeEnergyOfThe

/-- For q > 0 and t > 0, the derivative of 4π·exp(−q²/(4t²))/q² with respect to t is 2π·exp(−q²/(4t²))/t³, the integrand in the Fourier transform of the short-range interaction. -/
theorem fourier_integrand_antiderivative (q t : ℝ) (hq : 0 < q) (ht : 0 < t) :
    deriv (fun t ↦ 4 * π * exp ((-q ^ 2) / (4 * t ^ 2)) / q ^ 2) t = 2 * π * exp ((-q ^ 2) / (4 * t ^ 2)) / t ^ 3 := by
  have hder : HasDerivAt (fun t ↦ 4 * π * exp ((-q ^ 2) / (4 * t ^ 2)) / q ^ 2) _ t :=
    (((hasDerivAt_const _ (-q ^ 2)).fun_div (((hasDerivAt_id' _).fun_pow 2).const_mul 4) (by positivity)).exp.const_mul (4 * π)).div_const (q ^ 2)
  rw [hder.deriv]
  field_simp
  ring

/-- For x > 0, the Fermi-sphere overlap polynomial w(x) = 1 − 3x/2 + x³/2 factorises as (1 − x)²(2 + x)/2. -/
theorem fermi_sphere_overlap_polynomial_factorisation (x : ℝ) (hx : 0 < x) :
    1 - 3 * x / 2 + x ^ 3 / 2 = (1 - x) ^ 2 * (2 + x) / 2 := by
  ring

/-- The three fractions 1/(2j + 1) − 3/(2(2j + 2)) + 1/(2(2j + 4)), which arise from integrating x^(2j)·w(x) term by term from 0 to 1, combine to 3/(4(2j + 1)(j + 1)(j + 2)) when the denominators are nonzero. -/
theorem overlap_even_moment_terms_sum (j : ℝ) (hne : 2 * j + 1 ≠ 0) (hne1 : 2 * (2 * j + 2) ≠ 0) (hne2 : 2 * (2 * j + 4) ≠ 0)
    (hne3 : 4 * (2 * j + 1) * (j + 1) * (j + 2) ≠ 0) :
    1 / (2 * j + 1) - 3 / (2 * (2 * j + 2)) + 1 / (2 * (2 * j + 4)) = 3 / (4 * (2 * j + 1) * (j + 1) * (j + 2)) := by
  grind

/-- For positive m and k, the Coulomb exchange energy per electron −3k/(4π) times the leading large-a term 1/(36a²), with a = m/(2k), equals −k³/(12πm²). -/
theorem exchange_energy_leading_large_a_term (m k : ℝ) (hm : 0 < m) (hk : 0 < k) :
    (-3) * k / (4 * π) / (36 * (m / (2 * k)) ^ 2) = (-k ^ 3) / (12 * π * m ^ 2) := by
  field_simp
  ring

/-- At x = 1 + s with s > 0, the overlap polynomial w(x) equals s²(3 + s)/2. -/
theorem overlap_polynomial_continued_beyond_one (s : ℝ) (hs : 0 < s) :
    1 - 3 * (1 + s) / 2 + (1 + s) ^ 3 / 2 = s ^ 2 * (3 + s) / 2 := by
  ring

/-- For positive m and k, the Coulomb exchange energy per electron −3k/(4π) times the small-a correction terms −8√π·a/3 + 8a² − 32a⁴/3, with a = m/(2k), equals m/√π − 3m²/(2πk) + m⁴/(2πk³). -/
theorem exchange_energy_small_a_correction_terms (m k : ℝ) (hm : 0 < m) (hk : 0 < k) :
    (-3) * k / (4 * π) * ((-8) * √π / 3 * (m / (2 * k)) + 8 * (m / (2 * k)) ^ 2 - 32 / 3 * (m / (2 * k)) ^ 4) = m / √π - 3 * m ^ 2 / (2 * π * k) + m ^ 4 / (2 * π * k ^ 3) := by
  grind

end ShortRangeExchangeEnergyOfThe
